import Mathlib

/-!
# Unequal t and e radial functions in the d⁸ ³F determinant

Eight d electrons outside a frozen core move in a model potential −Z/r (nonrelativistic, Hartree units). In the determinant t⁶e², with both e spins up, t (xy, yz, xz) and e (z², x² − y²) have Slater radial functions r² exp(−ζr) with exponents ζ = s(1 − d) and ζ = s(1 + d), respectively. Here s is a common scale and d measures the splitting; d = 0 gives ³F. Each electron has kinetic energy ζ²/2, and Tfull is the total kinetic energy divided by s².

The energy is s²·Tfull − s[8·zs·(1 − d/2) + gs·d + ks·d²] + O(d⁴), where zs is the optimal exponent at d = 0, and gs and ks come from electron repulsion. Optimising s, with gs and d counted as equally small, gives through second order E(d) = −4·zs² − gs·zs·d + zs·(3·zs − ks)·d². These energy expressions are taken as premises.
-/

open Real

namespace UnequalTAndERadialFunctions

/-- The kinetic energy of the six t and two e electrons in units of s², 3(1 − d)² + (1 + d)², equals 4(1 − d + d²). -/
theorem kinetic_energy_of_split_exponents (d Tfull : ℝ) (eTfull : Tfull = 3 * (1 - d) ^ 2 + (1 + d) ^ 2) :
    Tfull = 4 * (1 - d + d ^ 2) := by
  subst eTfull
  ring

/-- For positive zs, gs and ks with 3·zs ≠ ks, the second-order energy shift −gs·zs·d + zs·(3·zs − ks)·d², evaluated at the splitting d = gs/[2(3·zs − ks)], equals −gs²·zs/[4(3·zs − ks)]. -/
theorem second_order_energy_shift_at_stationary_splitting (zs gs ks : ℝ) (hzs : 0 < zs) (hgs : 0 < gs) (hks : 0 < ks) (hne : 2 * (3 * zs - ks) ≠ 0)
    (hne1 : 4 * (3 * zs - ks) ≠ 0) :
    (-gs) * zs * (gs / (2 * (3 * zs - ks))) + zs * (3 * zs - ks) * (gs / (2 * (3 * zs - ks))) ^ 2 = (-gs ^ 2) * zs / (4 * (3 * zs - ks)) := by
  field_simp
  ring

end UnequalTAndERadialFunctions
